import Mathlib

/-!
# Phonon relaxation under an oscillating strain

A strain wave in a crystal shifts the frequencies of the thermal phonons. Collisions pull each mode towards a Bose–Einstein distribution at a common local temperature, with a single relaxation time.

For the equilibrium occupation, s is the strain and w0 the angular frequency of the unstrained mode. The temperature is given as the angular frequency th = k_B·T/ħ. Under strain the mode frequency is w0·(1 − g·s), where g is the mode Grüneisen parameter, and the temperature is th·(1 + b·s), where b is the relative temperature change per unit strain.

For the relaxation, t is time, w the angular frequency of the strain and tau0 the relaxation time. The deviation of the mode's energy density from its value before the wave is et at time t. Its equilibrium value oscillates as A·cos(w·t), with amplitude A.
-/

open Real

namespace PhononRelaxationUnderAnOscillatingStrain

/-- At zero strain, the derivative of the Bose–Einstein occupation with respect to strain is th·(g + b) times its derivative with respect to th at fixed mode frequency. -/
theorem deriv_equilibrium_occupation_wrt_strain (w0 th g b : ℝ) (hw0 : 0 < w0) (hth : 0 < th)
    (hne : exp (w0 * (1 - g * 0) / (th * (1 + b * 0))) - 1 ≠ 0) (hne1 : th * (1 + b * 0) ≠ 0)
    (hne2 : exp (w0 / th) - 1 ≠ 0) :
    deriv (fun s ↦ 1 / (exp (w0 * (1 - g * s) / (th * (1 + b * s))) - 1)) 0 = th * deriv (fun th ↦ 1 / (exp (w0 / th) - 1)) th * (g + b) := by
  have hder1 : HasDerivAt (fun s ↦ 1 / (exp (w0 * (1 - g * s) / (th * (1 + b * s))) - 1)) _ 0 :=
    (hasDerivAt_const _ 1).fun_div ((((((hasDerivAt_id' _).const_mul g).const_sub 1).const_mul w0).fun_div ((((hasDerivAt_id' _).const_mul b).const_add 1).const_mul th) (by positivity)).exp.sub_const 1) (by positivity)
  have hder2 : HasDerivAt (fun th ↦ 1 / (exp (w0 / th) - 1)) _ th :=
    (hasDerivAt_const _ 1).fun_div (((hasDerivAt_const _ w0).fun_div (hasDerivAt_id' _) (by positivity)).exp.sub_const 1) hne2
  rw [hder1.deriv, hder2.deriv]
  ring

/-- The energy deviation A·(cos(w·t) + w·tau0·sin(w·t))/(1 + w²·tau0²) satisfies the relaxation equation: tau0 times its time derivative, plus the deviation itself, equals the oscillating equilibrium value A·cos(w·t). -/
theorem lagging_energy_satisfies_relaxation_equation (w t tau0 A et : ℝ) (hw : 0 < w) (ht : 0 < t) (htau0 : 0 < tau0) (hA : 0 < A)
    (eet : et = A * (cos (w * t) + w * tau0 * sin (w * t)) / (1 + w ^ 2 * tau0 ^ 2)) :
    tau0 * deriv (fun t ↦ A * (cos (w * t) + w * tau0 * sin (w * t)) / (1 + w ^ 2 * tau0 ^ 2)) t + et = A * cos (w * t) := by
  subst eet
  have hder : HasDerivAt (fun t ↦ A * (cos (w * t) + w * tau0 * sin (w * t)) / (1 + w ^ 2 * tau0 ^ 2)) _ t :=
    ((((hasDerivAt_id' _).const_mul w).cos.fun_add (((hasDerivAt_id' _).const_mul w).sin.const_mul (w * tau0))).const_mul A).div_const (1 + w ^ 2 * tau0 ^ 2)
  rw [hder.deriv]
  field_simp
  ring

end PhononRelaxationUnderAnOscillatingStrain
